import Mathlib

/-!
# Growth of unevenness on a metal surface in a plating cavity

Metal grows upward in a cavity with insulating walls. Ions of diffusivity D diffuse quasi-steadily from a well-mixed mouth, where their concentration is cb, and deposit with first-order rate constant k. Each mole adds a metal volume Om. With L the remaining depth to the mouth, a flat surface grows at the speed vb = Om·D·cb/(L + D/k).

A small cosine-shaped unevenness of wavenumber q and amplitude a grows, to first order, at the relative rate σ = vb·q·coth(qL)/[1 + (qD/k)·coth(qL)]. Put s = qL and b = qD/k. As the cavity fills at constant k, the increase of ln a is the integral of cosh s/(sinh s + b·cosh s) from the final to the initial value of s. The theorems take these expressions as given and prove two calculus steps; log is the natural logarithm.
-/

open Real

namespace GrowthOfUnevennessOnAMetal

/-- For positive L, D, k, Om and cb, minus the derivative of the flat-surface growth speed vb = Om·D·cb/(L + D/k) with respect to the remaining depth L equals vb/(L + D/k). -/
theorem flat_growth_speed_gain_per_decrease_in_depth (L D k Om cb vb : ℝ) (hL : 0 < L) (hD : 0 < D) (hk : 0 < k) (hOm : 0 < Om) (hcb : 0 < cb)
    (evb : vb = Om * D * cb / (L + D / k)) :
    -deriv (fun L ↦ Om * D * cb / (L + D / k)) L = vb / (L + D / k) := by
  subst evb
  have hder : HasDerivAt (fun L ↦ Om * D * cb / (L + D / k)) _ L :=
    (hasDerivAt_const _ (Om * D * cb)).fun_div ((hasDerivAt_id' _).add_const (D / k)) (by positivity)
  rw [hder.deriv]
  field_simp
  ring

/-- For s > 0 and b > 0 with b² ≠ 1, the derivative of [ln(sinh s + b·cosh s) − b·s]/(1 − b²) with respect to s is cosh s/(sinh s + b·cosh s), the integrand for the logarithm of the amplification of the unevenness. -/
theorem antiderivative_of_log_amplification_integrand (s b : ℝ) (hs : 0 < s) (hb : 0 < b) (hne : 1 - b ^ 2 ≠ 0) :
    deriv (fun s ↦ (log (sinh s + b * cosh s) - b * s) / (1 - b ^ 2)) s = cosh s / (sinh s + b * cosh s) := by
  have hder : HasDerivAt (fun s ↦ (log (sinh s + b * cosh s) - b * s) / (1 - b ^ 2)) _ s :=
    ((((hasDerivAt_id' _).sinh.fun_add ((hasDerivAt_id' _).cosh.const_mul b)).log (by positivity)).fun_sub ((hasDerivAt_id' _).const_mul b)).div_const (1 - b ^ 2)
  rw [hder.deriv]
  field_simp
  ring

end GrowthOfUnevennessOnAMetal
